import Mathlib

/-!
# Algebraic steps in the Legendre expansion of the distance between two electrons

Two electrons lie at distances r< ≤ r> from a nucleus, with angle θ between their position vectors. With t = r</r>, their separation has the Legendre expansion r₁₂ = r> Σₖ gₖ(t) Pₖ(cos θ), where gₖ(t) = t^(k+2)/(2k+3) − t^k/(2k−1). Keeping the degrees up to l leaves an error of at most r> [1/(2l+1) + 1/(2l+3)]. The degree-zero term, r> + (r<)²/(3r>), is the spherical average of r₁₂. These facts are taken as given; the theorems are algebraic identities for the expressions in them.

In the theorems, k is the Legendre degree of a term and l is the highest degree kept in the truncated sum. Both are treated as real numbers, with k positive and all denominators non-zero. The symbols r and y are the positive distances of the two electrons from the nucleus.
-/

open Real

namespace AlgebraicStepsInTheLegendreExpansion

/-- The expression k/(2k−1) − (k+2)/(2k+3), which is −dgₖ/dt at equal radii (t = 1), equals 2/[(2k−1)(2k+3)]. -/
theorem neg_coefficient_slope_at_equal_radii (k : ℝ) (hk : 0 < k) (hne : 2 * k - 1 ≠ 0) (hne1 : (2 * k - 1) * (2 * k + 3) ≠ 0) :
    k / (2 * k - 1) - (k + 2) / (2 * k + 3) = 2 / ((2 * k - 1) * (2 * k + 3)) := by
  grind

/-- The expression 1/(2k−1) − 1/(2k+3), which is −gₖ at equal radii (t = 1), equals 4/[(2k−1)(2k+3)]. -/
theorem neg_coefficient_at_equal_radii (k : ℝ) (hk : 0 < k) (hne : 2 * k - 1 ≠ 0) (hne1 : (2 * k - 1) * (2 * k + 3) ≠ 0) :
    1 / (2 * k - 1) - 1 / (2 * k + 3) = 4 / ((2 * k - 1) * (2 * k + 3)) := by
  field_simp
  ring

/-- The error bound 1/(2l+1) + 1/(2l+3), in units of r>, for the sum truncated at degree l equals 4(l+1)/[4(l+1)² − 1]. -/
theorem truncation_error_bound_as_single_fraction (l : ℝ) (hne : 2 * l + 1 ≠ 0) (hne1 : 2 * l + 3 ≠ 0) (hne2 : 4 * (l + 1) ^ 2 - 1 ≠ 0) :
    1 / (2 * l + 1) + 1 / (2 * l + 3) = 4 * (l + 1) / (4 * (l + 1) ^ 2 - 1) := by
  field_simp
  ring

/-- The expression y + r²/(3y), which gives the spherical average of r₁₂ for y above r, equals the expression r + y²/(3r) for y below r minus the correction (y − r)³/(3ry). -/
theorem spherical_average_outer_form_eq_inner_form_sub_cubic (r y : ℝ) (hr : 0 < r) (hy : 0 < y) :
    y + r ^ 2 / (3 * y) = r + y ^ 2 / (3 * r) - (y - r) ^ 3 / (3 * r * y) := by
  field_simp
  ring

end AlgebraicStepsInTheLegendreExpansion
